import Mathlib

/-!
# Placzek–Teller coefficients and rotational Raman shifts of a symmetric top

A rigid symmetric top scatters non-resonant light through a fixed, axially symmetric polarizability, so ΔK = 0. The Placzek–Teller coefficient b(J,J′) is the fraction of anisotropic Raman strength going from level J to J′; its closed forms are taken as given. The angular momentum quantum number J and its axial projection K appear as positive reals j and k. Erot = BJ(J+1) + (A−B)K² is the energy divided by hc, with rotational constants As = A, Bs = B.

Between states with laboratory projection M = K, cos θ (θ: the axis's tilt from laboratory Z) has diagonal elements aj = a(J) = K²/[J(J+1)] and aj1 = a(J+1), and elements r(J) = (J²−K²)/[J√(4J²−1)] linking J−1 and J. Then b(J,J) = (3/2)[r(J)² + r(J+1)² + a(J)²] − 1/2. Further, Lj = J(J+1), Nj = (2J−1)(2J+3), and bQ, bP, bO are b(J,J), b(J,J−1), b(J,J−2).
-/

open Real

namespace PlaczekTellerCoefficientsAndRotationalRaman

/-- The diagonal elements of cos θ at J and J+1 add up to a(J) + a(J+1) = 2K²/[J(J+2)]. -/
theorem sum_of_adjacent_diagonal_elements (j k aj aj1 : ℝ) (hj : 0 < j) (hk : 0 < k) (eaj : aj = k ^ 2 / (j * (j + 1)))
    (eaj1 : aj1 = k ^ 2 / ((j + 1) * (j + 1 + 1))) :
    aj + aj1 = 2 * k ^ 2 / (j * (j + 2)) := by
  subst eaj1 eaj
  field_simp
  ring

/-- The K-independent terms of r(J)² and r(J+1)² add up to (2Lj − 1)/Nj. -/
theorem q_branch_k_independent_terms_sum (j Lj Nj : ℝ) (hj : 0 < j) (hne : 4 * j ^ 2 - 1 ≠ 0) (hne1 : Nj ≠ 0)
    (eLj : Lj = j * (j + 1)) (eNj : Nj = (2 * j - 1) * (2 * j + 3)) :
    j ^ 2 / (4 * j ^ 2 - 1) + (j + 1) ^ 2 / ((2 * j + 1) * (2 * j + 3)) = (2 * Lj - 1) / Nj := by
  subst eNj eLj
  grind

/-- The coefficients of K² in r(J)² and r(J+1)² add up to −4/Nj. -/
theorem q_branch_k_squared_coefficients_sum (j Nj : ℝ) (hj : 0 < j) (hne : 4 * j ^ 2 - 1 ≠ 0) (hne1 : Nj ≠ 0)
    (eNj : Nj = (2 * j - 1) * (2 * j + 3)) :
    (-2) / (4 * j ^ 2 - 1) - 2 / ((2 * j + 1) * (2 * j + 3)) = (-4) / Nj := by
  subst eNj
  grind

/-- The expression (Lj − 6K² + 9K⁴/Lj)/Nj for b(J,J) equals the closed form [J(J+1) − 3K²]²/[J(J+1)(2J−1)(2J+3)]. -/
theorem q_branch_coefficient_perfect_square_form (j k Lj Nj bQ : ℝ) (hj : 0 < j) (hk : 0 < k)
    (hne : j * (j + 1) * (2 * j - 1) * (2 * j + 3) ≠ 0) (hne1 : Nj ≠ 0)
    (eLj : Lj = j * (j + 1)) (eNj : Nj = (2 * j - 1) * (2 * j + 3))
    (ebQ : bQ = (j * (j + 1) - 3 * k ^ 2) ^ 2 / (j * (j + 1) * (2 * j - 1) * (2 * j + 3))) :
    (Lj - 6 * k ^ 2 + 9 * k ^ 4 / Lj) / Nj = bQ := by
  subst ebQ eNj eLj
  field_simp
  ring

/-- Where their denominators are nonzero, the closed forms of the P-branch and R-branch coefficients satisfy (2J+1) b(J,J−1) = (2J−1) b(J−1,J). -/
theorem p_and_r_coefficients_reciprocity (j k bP : ℝ) (hj : 0 < j) (hk : 0 < k) (hne : (j - 1) * j * (j + 1) * (2 * j + 1) ≠ 0)
    (hne1 : (j - 1) * (j - 1 + 1) * (j - 1 + 2) * (2 * (j - 1) + 1) ≠ 0)
    (ebP : bP = 3 * k ^ 2 * (j ^ 2 - k ^ 2) / ((j - 1) * j * (j + 1) * (2 * j + 1))) :
    (2 * j + 1) * bP = (2 * j - 1) * (3 * k ^ 2 * ((j - 1 + 1) ^ 2 - k ^ 2) / ((j - 1) * (j - 1 + 1) * (j - 1 + 2) * (2 * (j - 1) + 1))) := by
  subst ebP
  grind

/-- Where their denominators are nonzero, the closed forms of the O-branch and S-branch coefficients satisfy (2J+1) b(J,J−2) = (2J−3) b(J−2,J). -/
theorem o_and_s_coefficients_reciprocity (j k bO : ℝ) (hj : 0 < j) (hk : 0 < k)
    (hne : 2 * (j - 1) * j * (2 * j - 1) * (2 * j + 1) ≠ 0)
    (hne1 : 2 * (j - 2 + 1) * (j - 2 + 2) * (2 * (j - 2) + 1) * (2 * (j - 2) + 3) ≠ 0)
    (ebO : bO = 3 * ((j - 1) ^ 2 - k ^ 2) * (j ^ 2 - k ^ 2) / (2 * (j - 1) * j * (2 * j - 1) * (2 * j + 1))) :
    (2 * j + 1) * bO = (2 * j - 3) * (3 * ((j - 2 + 1) ^ 2 - k ^ 2) * ((j - 2 + 2) ^ 2 - k ^ 2) / (2 * (j - 2 + 1) * (j - 2 + 2) * (2 * (j - 2) + 1) * (2 * (j - 2) + 3))) := by
  subst ebO
  grind

/-- The Stokes shift of the line R(J), the energy gain divided by hc for J → J+1 at fixed K, is 2B(J+1), independent of K and A. -/
theorem r_line_stokes_shift (j k As Bs Erot : ℝ) (hj : 0 < j) (hk : 0 < k) (hAs : 0 < As) (hBs : 0 < Bs)
    (eErot : Erot = Bs * j * (j + 1) + (As - Bs) * k ^ 2) :
    Bs * (j + 1) * (j + 1 + 1) + (As - Bs) * k ^ 2 - Erot = 2 * Bs * (j + 1) := by
  subst eErot
  ring

/-- The Stokes shift of the line S(J), the energy gain divided by hc for J → J+2 at fixed K, is 2B(2J+3), independent of K and A. -/
theorem s_line_stokes_shift (j k As Bs Erot : ℝ) (hj : 0 < j) (hk : 0 < k) (hAs : 0 < As) (hBs : 0 < Bs)
    (eErot : Erot = Bs * j * (j + 1) + (As - Bs) * k ^ 2) :
    Bs * (j + 2) * (j + 2 + 1) + (As - Bs) * k ^ 2 - Erot = 2 * Bs * (2 * j + 3) := by
  subst eErot
  ring

/-- The line R(2J+2), from level 2J+2 to 2J+3, has the same Stokes shift as the line S(J), from level J to J+2. -/
theorem s_line_coincides_with_r_line (j k As Bs Erot : ℝ) (hj : 0 < j) (hk : 0 < k) (hAs : 0 < As) (hBs : 0 < Bs)
    (eErot : Erot = Bs * j * (j + 1) + (As - Bs) * k ^ 2) :
    Bs * (2 * j + 3) * (2 * j + 3 + 1) + (As - Bs) * k ^ 2 - (Bs * (2 * j + 2) * (2 * j + 2 + 1) + (As - Bs) * k ^ 2) = Bs * (j + 2) * (j + 2 + 1) + (As - Bs) * k ^ 2 - Erot := by
  subst eErot
  ring

end PlaczekTellerCoefficientsAndRotationalRaman
